import Mathlib

/-!
# Exposure response of a single-bit quanta sensor

Each photosensitive element (jot) of a single-bit quanta sensor receives a Poisson number of photons per frame. Each photon independently yields one electron with a fixed probability, and there is no other charge. The jot reads 1, without error, if it holds at least one electron, and 0 otherwise.

The variable x is the exposure, the mean number of collected electrons per jot and frame; all derivatives are with respect to x. Of nn independent bits with the same exposure, m read 1. The expected fraction of ones is 1 − exp(−x), and the log-likelihood of an observed bit pattern is m·log(1 − exp(−x)) − (nn − m)·x, where log is the natural logarithm. The signal-to-noise ratio is S = x/σ, where σ = √((exp(x) − 1)/nn) is the standard deviation of the measured fraction of ones divided by the slope of the expected fraction. Thus S²/nn = x²/(exp(x) − 1).
-/

open Real

namespace ExposureResponseOfASingleBit

/-- At positive exposure x, the expected fraction of ones, 1 − exp(−x), has slope exp(−x), which is the probability that a jot is empty. -/
theorem deriv_expected_bit_density (x : ℝ) (hx : 0 < x) :
    deriv (fun x ↦ 1 - exp (-x)) x = exp (-x) := by
  have hder : HasDerivAt (fun x ↦ 1 - exp (-x)) _ x :=
    (hasDerivAt_id' _).fun_neg.exp.const_sub 1
  rw [hder.deriv]
  ring

/-- For positive x, m and nn, the derivative of the log-likelihood m·log(1 − exp(−x)) − (nn − m)·x with respect to the exposure x is m/(1 − exp(−x)) − nn. -/
theorem deriv_log_likelihood (x m nn : ℝ) (hx : 0 < x) (hm : 0 < m) (hnn : 0 < nn) (hne : 1 - exp (-x) ≠ 0) :
    deriv (fun x ↦ m * log (1 - exp (-x)) - (nn - m) * x) x = m / (1 - exp (-x)) - nn := by
  have hder : HasDerivAt (fun x ↦ m * log (1 - exp (-x)) - (nn - m) * x) _ x :=
    ((((hasDerivAt_id' _).fun_neg.exp.const_sub 1).log hne).const_mul m).fun_sub ((hasDerivAt_id' _).const_mul (nn - m))
  rw [hder.deriv]
  field_simp
  ring

/-- At positive exposure x, the derivative of the squared signal-to-noise ratio per bit, x²/(exp(x) − 1), is x·exp(x)·(2(1 − exp(−x)) − x)/(exp(x) − 1)². -/
theorem deriv_squared_snr_per_bit (x : ℝ) (hx : 0 < x) (hne : exp x - 1 ≠ 0) (hne1 : (exp x - 1) ^ 2 ≠ 0) :
    deriv (fun x ↦ x ^ 2 / (exp x - 1)) x = x * exp x * (2 * (1 - exp (-x)) - x) / (exp x - 1) ^ 2 := by
  have hder : HasDerivAt (fun x ↦ x ^ 2 / (exp x - 1)) _ x :=
    ((hasDerivAt_id' _).fun_pow 2).fun_div ((hasDerivAt_id' _).exp.sub_const 1) hne
  rw [hder.deriv]
  simp only [Real.exp_add, Real.exp_sub, Real.exp_neg]
  field_simp
  ring

end ExposureResponseOfASingleBit
